import Mathlib

/-!
# Local energies and Temple's expression for a quartic soft-mode model of SrTiO₃

A soft mode of SrTiO₃ is modelled by H = −τ·d²/ds²+Aa·s²+Bb·s⁴. Here s is the displacement divided by the lattice constant, τ the kinetic energy scale, and Aa, Bb the positive harmonic and quartic coefficients. The even and odd trial functions ψ are exp(−s²/(4q)) and s·exp(−s²/(4q)), with width parameter q>0.

Taken as given are their local energies Hψ/ψ = mτ/(2q)+(Aa−τ/(4q²))·s²+Bb·s⁴, with m=1 (even) or m=3 (odd), and their means, the variational energies τ/(4q)+Aa·q+3Bb·q² (even) and 3τ/(4q)+3Aa·q+15Bb·q² (odd). At the energy-minimising q, τ equals 4Aa·q²+24Bb·q³ (even) or 4Aa·q²+40Bb·q³ (odd); these expressions replace τ in the theorems.

The number b>0 parametrises a harmonic comparison potential. In Temple's expression ee−vv/(ll−ee), ee is the variational energy, vv the variance of the local energy, and ll a lower bound on the next level of the same parity.
-/

open Real

namespace LocalEnergiesAndTempleSExpression

/-- For the even trial function with τ = 4Aa·q² + 24Bb·q³, the local energy minus the variational energy equals Bb·(s⁴ − 6q·s² + 3q²). -/
theorem even_local_energy_deviation_at_optimal_width (q Aa Bb s : ℝ) (hq : 0 < q) (hAa : 0 < Aa) (hBb : 0 < Bb) :
    (4 * Aa * q ^ 2 + 24 * Bb * q ^ 3) / (2 * q) + (Aa - (4 * Aa * q ^ 2 + 24 * Bb * q ^ 3) / (4 * q ^ 2)) * s ^ 2 + Bb * s ^ 4 - ((4 * Aa * q ^ 2 + 24 * Bb * q ^ 3) / (4 * q) + Aa * q + 3 * Bb * q ^ 2) = Bb * (s ^ 4 - 6 * q * s ^ 2 + 3 * q ^ 2) := by
  field_simp
  ring

/-- The quartic term s⁴ equals the square (s² − b)² plus the shifted harmonic term 2b·s² − b². -/
theorem quartic_eq_square_plus_shifted_harmonic (b s : ℝ) (hb : 0 < b) :
    s ^ 4 = (s ^ 2 - b) ^ 2 + 2 * b * s ^ 2 - b ^ 2 := by
  ring

/-- For the odd trial function with τ = 4Aa·q² + 40Bb·q³, the local energy minus the variational energy equals Bb·(s⁴ − 10q·s² + 15q²). -/
theorem odd_local_energy_deviation_at_optimal_width (q Aa Bb s : ℝ) (hq : 0 < q) (hAa : 0 < Aa) (hBb : 0 < Bb) :
    3 * (4 * Aa * q ^ 2 + 40 * Bb * q ^ 3) / (2 * q) + (Aa - (4 * Aa * q ^ 2 + 40 * Bb * q ^ 3) / (4 * q ^ 2)) * s ^ 2 + Bb * s ^ 4 - (3 * (4 * Aa * q ^ 2 + 40 * Bb * q ^ 3) / (4 * q) + 3 * Aa * q + 15 * Bb * q ^ 2) = Bb * (s ^ 4 - 10 * q * s ^ 2 + 15 * q ^ 2) := by
  field_simp
  ring

/-- For positive ee, vv and ll with ll ≠ ee, the derivative of Temple's expression ee − vv/(ll − ee) with respect to the variational energy ee, at fixed vv and ll, is 1 − vv/(ll − ee)². -/
theorem temple_expression_deriv_wrt_variational_energy (ee vv ll : ℝ) (hee : 0 < ee) (hvv : 0 < vv) (hll : 0 < ll) (hne : ll - ee ≠ 0)
    (hne1 : (ll - ee) ^ 2 ≠ 0) :
    deriv (fun ee ↦ ee - vv / (ll - ee)) ee = 1 - vv / (ll - ee) ^ 2 := by
  have hder : HasDerivAt (fun ee ↦ ee - vv / (ll - ee)) _ ee :=
    (hasDerivAt_id' _).fun_sub ((hasDerivAt_const _ vv).fun_div ((hasDerivAt_id' _).const_sub ll) hne)
  rw [hder.deriv]
  ring

end LocalEnergiesAndTempleSExpression
